import Mathlib

/-!
# Field ratio and bias fraction in a reverse-biased avalanche diode

In a planar reverse-biased diode, the total drop across the depleted layer is the applied bias plus a constant built-in voltage, and equals the integral of the field. Doping and permittivity are uniform in the layer, mobile charge is neglected, and the heavily doped contacts carry no drop.

First, an n-type layer of thickness ds between p⁺ and n⁺ regions is depleted beyond punch-through. Its field magnitude falls linearly from Ed + g·ds to Ed, where g is the magnitude of the field gradient (elementary charge times donor density over permittivity). Vpt is the total drop at this bias, and rr is the ratio of lowest to peak field. The drop at punch-through is g·ds²/2.

Second, Vs is the total drop at breakdown, b the built-in voltage, and a the applied bias as a fraction of the applied breakdown bias Vs − b.
-/

open Real

namespace FieldRatioAndBiasFractionIn

/-- For positive g, ds and Ed, with total drop Vpt = ds·(Ed + g·ds/2), the ratio of lowest to peak field rr = Ed/(Ed + g·ds) equals (Vpt − g·ds²/2)/(Vpt + g·ds²/2), the difference of the total and punch-through drops divided by their sum. -/
theorem field_ratio_in_terms_of_total_and_punch_through_drops (g ds Ed Vpt rr : ℝ) (hg : 0 < g) (hds : 0 < ds) (hEd : 0 < Ed)
    (eVpt : Vpt = ds * (Ed + g * ds / 2)) (err : rr = Ed / (Ed + g * ds)) :
    rr = (Vpt - g * ds ^ 2 / 2) / (Vpt + g * ds ^ 2 / 2) := by
  subst err eVpt
  field_simp
  ring

/-- For positive a, b and Vs, when the applied bias is the fraction a of the applied breakdown bias, the total drop a·(Vs − b) + b divided by the total drop at breakdown Vs equals a + (1 − a)·b/Vs. -/
theorem total_drop_ratio_in_terms_of_applied_bias_fraction (a b Vs : ℝ) (ha : 0 < a) (hb : 0 < b) (hVs : 0 < Vs) :
    (a * (Vs - b) + b) / Vs = a + (1 - a) * b / Vs := by
  field_simp
  ring

end FieldRatioAndBiasFractionIn
